import Mathlib

/-!
# Poisson defect statistics of tested semiconductor dies

Defects fall on a semiconductor die of area A with mean density rho, independently in disjoint areas, so their number is Poisson-distributed with mean lam = rho·A. The generating function of a random count k is the mean of z^k, where z is a real variable; its derivative at z = 1 is the mean count. For the defects on a die it is exp(−rho·A·(1 − z)).

A test detects each defect independently with probability t, the fault coverage, and passes a die only if it detects none. The missed defects on a passed die then have the generating function exp(−lam·(1 − t)·(1 − z)). A module takes 8 passed dies with independent defect counts, so the generating function of its missed defects is the eighth power of this. These generating functions are taken as given; the theorems compute their derivatives.
-/

open Real

namespace PoissonDefectStatisticsOfTestedSemiconductor

/-- For positive z, rho and A, the generating function G = exp(−rho·A·(1 − z)) of the defect count satisfies ∂G/∂A = −rho·(1 − z)·G. -/
theorem defect_generating_function_satisfies_area_equation (z rho A : ℝ) (hz : 0 < z) (hrho : 0 < rho) (hA : 0 < A) :
    deriv (fun A ↦ exp ((-rho) * A * (1 - z))) A = (-rho) * (1 - z) * exp ((-rho) * A * (1 - z)) := by
  have hder : HasDerivAt (fun A ↦ exp ((-rho) * A * (1 - z))) _ A :=
    (((hasDerivAt_id' _).const_mul (-rho)).mul_const (1 - z)).exp
  rw [hder.deriv]
  ring

/-- For positive t and lam, the generating function of the missed defects in 8 passed dies has the derivative 8·lam·(1 − t) with respect to z at z = 1. This derivative is the mean number of missed defects per module. -/
theorem mean_missed_defects_in_eight_passed_dies (t lam : ℝ) (ht : 0 < t) (hlam : 0 < lam) :
    deriv (fun z ↦ (exp ((-lam) * (1 - t) * (1 - z))) ^ 8) 1 = 8 * lam * (1 - t) := by
  have hder : HasDerivAt (fun z ↦ (exp ((-lam) * (1 - t) * (1 - z))) ^ 8) _ 1 :=
    (((hasDerivAt_id' _).const_sub 1).const_mul ((-lam) * (1 - t))).exp.fun_pow 8
  rw [hder.deriv]
  simp
  ring

end PoissonDefectStatisticsOfTestedSemiconductor
